import Mathlib

/-!
# Pair transfer between lⁿ and lⁿ⁻²s²: seniority factor and orbital size

In nonrelativistic LS coupling with common orthonormal orbitals, Coulomb repulsion couples matching terms of the configurations lⁿ and lⁿ⁻²s² by the element √Q·G/(2l+1), where G is a radial integral. For seniority v and p = (n − v)/2 singlet pairs in lⁿ, the pair commutation rule gives Q = p(2l + 2 − v − p). In the theorems, ls is the orbital angular momentum l, ns the electron number n and vs the seniority v, all treated as positive real numbers.

A titanium model takes l = 2, with 3d and 4s radial functions proportional to r³exp(−ζd·r) and r⁴exp(−ζs·r). Then G ∝ ζd⁷ζs⁹/(ζd + ζs)¹⁵, with logarithmic slope γ = ∂ln G/∂ln ζs = 9 − 15ζs/(ζd + ζs). The symbol zb is the 3d exponent ζd. These expressions for Q and γ are taken as premises.
-/

open Real

namespace PairTransferBetweenLAndL

/-- With p = (n − v)/2 pairs, the factor Q = p(2l + 2 − v − p) equals (n − v)(4l + 4 − n − v)/4. -/
theorem seniority_factor_closed_form (ls ns vs : ℝ) (hls : 0 < ls) (hns : 0 < ns) (hvs : 0 < vs) :
    (ns - vs) / 2 * (2 * ls + 2 - vs - (ns - vs) / 2) = (ns - vs) * (4 * ls + 4 - ns - vs) / 4 := by
  ring

/-- At fixed n and l, the derivative of Q = (n − v)(4l + 4 − n − v)/4 with respect to the seniority v, treated as a real variable, is (v − 2l − 2)/2. -/
theorem seniority_factor_deriv_wrt_seniority (ls ns vs : ℝ) (hls : 0 < ls) (hns : 0 < ns) (hvs : 0 < vs) :
    deriv (fun vs ↦ (ns - vs) * (4 * ls + 4 - ns - vs) / 4) vs = (vs - 2 * ls - 2) / 2 := by
  have hder : HasDerivAt (fun vs ↦ (ns - vs) * (4 * ls + 4 - ns - vs) / 4) _ vs :=
    (((hasDerivAt_id' _).const_sub ns).fun_mul ((hasDerivAt_id' _).const_sub (4 * ls + 4 - ns))).div_const 4
  rw [hder.deriv]
  ring

/-- For a d shell (4l + 4 = 12) with n = v + 2 electrons, the factor Q equals 5 − v. -/
theorem d_shell_seniority_factor_for_one_pair (vs : ℝ) (hvs : 0 < vs) :
    (vs + 2 - vs) * (12 - (vs + 2) - vs) / 4 = 5 - vs := by
  ring

/-- The expression γ = 9 − 15ζs/(ζd + ζs) for the logarithmic slope of G vanishes when the 4s exponent is 3/2 times the 3d exponent. -/
theorem radial_integral_log_slope_zero_at_exponent_ratio_three_halves (zb : ℝ) (hzb : 0 < zb) :
    9 - 15 * (3 * zb / 2) / (zb + 3 * zb / 2) = 0 := by
  field_simp
  ring

end PairTransferBetweenLAndL
